import Mathlib

/-!
# The peak dimer share in the monomer–dimer–trimer equilibrium of dimethylindium amide

Dimethylindium amide A forms dimers and trimers at equilibrium in an ideal gas; these three species hold all the indium. With y the monomer concentration, [A₂] = k2·y² and [A₃] = k3·y³. Csym is the total concentration of indium atoms, fsym the fraction of them in dimers. At fixed temperature this share peaks at monomer concentration msym = 1/√(3·k3) and total concentration Cpsym, with height fmsym; rsym = k2·msym, and w is the monomer concentration divided by msym.

The temperature is tt and the gas constant Rg; fT and mT are fmsym and msym at temperature tt, with the standard pressure set to 1. Hs and Ss are a temperature-independent standard enthalpy and entropy: of 2 A₂ ⇌ A + A₃ in the theorem on fT, and of 3 A ⇌ A₃ in the theorem on mT.
-/

open Real

namespace ThePeakDimerShareInThe

/-- With the indium balance Csym = y + 2·k2·y² + 3·k3·y³, the dimer share 2·k2·y²/Csym equals 2·k2/(1/y + 2·k2 + 3·k3·y). -/
theorem dimer_share_with_constant_numerator (y k2 k3 Csym fsym : ℝ) (hy : 0 < y) (hk2 : 0 < k2) (hk3 : 0 < k3)
    (eCsym : Csym = y + 2 * k2 * y ^ 2 + 3 * k3 * y ^ 3)
    (efsym : fsym = 2 * k2 * y ^ 2 / Csym) :
    fsym = 2 * k2 / (1 / y + 2 * k2 + 3 * k3 * y) := by
  subst efsym eCsym
  field_simp

/-- At the monomer concentration msym = 1/√(3·k3), the share of the indium in dimers equals k2/(k2 + √(3·k3)). -/
theorem dimer_share_at_peak_monomer_concentration (k2 k3 fmsym msym : ℝ) (hk2 : 0 < k2) (hk3 : 0 < k3)
    (efmsym : fmsym = k2 / (k2 + √(3 * k3))) (emsym : msym = 1 / √(3 * k3)) :
    2 * k2 * msym ^ 2 / (msym + 2 * k2 * msym ^ 2 + 3 * k3 * msym ^ 3) = fmsym := by
  subst emsym efmsym
  grind

/-- At the monomer concentration w·msym, the total indium concentration equals msym·w·(1 + 2·rsym·w + w²). -/
theorem indium_balance_in_reduced_variables (k2 k3 w msym rsym : ℝ) (hk2 : 0 < k2) (hk3 : 0 < k3) (hw : 0 < w)
    (emsym : msym = 1 / √(3 * k3)) (ersym : rsym = k2 / √(3 * k3)) :
    w * msym + 2 * k2 * (w * msym) ^ 2 + 3 * k3 * (w * msym) ^ 3 = msym * w * (1 + 2 * rsym * w + w ^ 2) := by
  subst ersym emsym
  grind

/-- At the monomer concentration msym, the total indium concentration equals Cpsym = 2·msym·(1 + rsym). -/
theorem total_indium_at_peak_monomer_concentration (k2 k3 msym rsym Cpsym : ℝ) (hk2 : 0 < k2) (hk3 : 0 < k3) (emsym : msym = 1 / √(3 * k3))
    (ersym : rsym = k2 / √(3 * k3)) (eCpsym : Cpsym = 2 * msym * (1 + rsym)) :
    msym + 2 * k2 * msym ^ 2 + 3 * k3 * msym ^ 3 = Cpsym := by
  subst eCpsym ersym emsym
  grind

/-- For positive enthalpy Hs and entropy Ss of the exchange 2 A₂ ⇌ A + A₃, the peak height fT = 1/(1 + √(3·exp(−Hs/(Rg·tt) + Ss/Rg))) has the temperature derivative −fT·(1 − fT)·Hs/(2·Rg·tt²). -/
theorem temperature_derivative_of_peak_height (Hs Ss tt Rg fT : ℝ) (hHs : 0 < Hs) (hSs : 0 < Ss) (htt : 0 < tt) (hRg : 0 < Rg)
    (efT : fT = 1 / (1 + √(3 * exp ((-Hs) / (Rg * tt) + Ss / Rg)))) :
    deriv (fun tt ↦ 1 / (1 + √(3 * exp ((-Hs) / (Rg * tt) + Ss / Rg)))) tt = (-fT) * (1 - fT) * Hs / (2 * Rg * tt ^ 2) := by
  subst efT
  have hder : HasDerivAt (fun tt ↦ 1 / (1 + √(3 * exp ((-Hs) / (Rg * tt) + Ss / Rg)))) _ tt :=
    (hasDerivAt_const _ 1).fun_div ((((((hasDerivAt_const _ (-Hs)).fun_div ((hasDerivAt_id' _).const_mul Rg) (by positivity)).add_const (Ss / Rg)).exp.const_mul 3).sqrt (by positivity)).const_add 1) (by positivity)
  rw [hder.deriv]
  grind

/-- For positive enthalpy Hs and entropy Ss of trimer formation, the temperature derivative of mT = 1/√(3·(Rg·tt)²·exp(−(Hs − tt·Ss)/(Rg·tt))), divided by mT, equals −Hs/(2·Rg·tt²) − 1/tt. -/
theorem log_temperature_derivative_of_peak_monomer_concentration (Hs Ss tt Rg mT : ℝ) (hHs : 0 < Hs) (hSs : 0 < Ss) (htt : 0 < tt) (hRg : 0 < Rg)
    (emT : mT = 1 / √(3 * (Rg * tt) ^ 2 * exp ((-(Hs - tt * Ss)) / (Rg * tt)))) :
    deriv (fun tt ↦ 1 / √(3 * (Rg * tt) ^ 2 * exp ((-(Hs - tt * Ss)) / (Rg * tt)))) tt / mT = (-Hs) / (2 * Rg * tt ^ 2) - 1 / tt := by
  subst emT
  have hder : HasDerivAt (fun tt ↦ 1 / √(3 * (Rg * tt) ^ 2 * exp ((-(Hs - tt * Ss)) / (Rg * tt)))) _ tt :=
    (hasDerivAt_const _ 1).fun_div ((((((hasDerivAt_id' _).const_mul Rg).fun_pow 2).const_mul 3).fun_mul ((((hasDerivAt_id' _).mul_const Ss).const_sub Hs).fun_neg.fun_div ((hasDerivAt_id' _).const_mul Rg) (by positivity)).exp).sqrt (by positivity)) (by positivity)
  rw [hder.deriv]
  field_simp
  rw [Real.sq_sqrt (by positivity)]
  ring

/-- The dimer association constant follows from the peak height fmsym and the total concentration Cpsym at the peak as k2 = 2·fmsym/(Cpsym·(1 − fmsym)²). -/
theorem dimer_constant_from_peak_height_and_position (k2 k3 msym rsym Cpsym fmsym : ℝ) (hk2 : 0 < k2) (hk3 : 0 < k3)
    (hne : Cpsym * (1 - fmsym) ^ 2 ≠ 0) (emsym : msym = 1 / √(3 * k3))
    (ersym : rsym = k2 / √(3 * k3)) (eCpsym : Cpsym = 2 * msym * (1 + rsym))
    (efmsym : fmsym = k2 / (k2 + √(3 * k3))) :
    2 * fmsym / (Cpsym * (1 - fmsym) ^ 2) = k2 := by
  subst efmsym eCpsym ersym emsym
  field_simp
  ring

/-- The trimer association constant follows from the peak height fmsym and the total concentration Cpsym at the peak as k3 = 4/(3·Cpsym²·(1 − fmsym)²). -/
theorem trimer_constant_from_peak_height_and_position (k2 k3 msym rsym Cpsym fmsym : ℝ) (hk2 : 0 < k2) (hk3 : 0 < k3)
    (hne : 3 * Cpsym ^ 2 * (1 - fmsym) ^ 2 ≠ 0) (emsym : msym = 1 / √(3 * k3))
    (ersym : rsym = k2 / √(3 * k3)) (eCpsym : Cpsym = 2 * msym * (1 + rsym))
    (efmsym : fmsym = k2 / (k2 + √(3 * k3))) :
    4 / (3 * Cpsym ^ 2 * (1 - fmsym) ^ 2) = k3 := by
  subst efmsym eCpsym ersym emsym
  grind

/-- At the monomer concentration 1/√k3, the fraction of the indium-bearing molecules that are dimers equals k2/(k2 + 2·√k3). -/
theorem dimer_molecule_fraction_at_inverse_sqrt_k3 (k2 k3 : ℝ) (hk2 : 0 < k2) (hk3 : 0 < k3) :
    k2 * (1 / √k3) ^ 2 / (1 / √k3 + k2 * (1 / √k3) ^ 2 + k3 * (1 / √k3) ^ 3) = k2 / (k2 + 2 * √k3) := by
  grind

end ThePeakDimerShareInThe
